import Mathlib

/-!
# Largest rectangle in a parabolic exposure–defocus window

In lithography, the printed linewidth depends on the exposure dose and the defocus z. Let u be the natural logarithm of the dose divided by a reference dose. The linewidth is assumed to be acceptable for −L/2 + k z² ≤ u ≤ L/2 + k z². Here k > 0 is the coefficient of z² in both limiting parabolas, and L > 0 is their separation in u at fixed z.

An axis-parallel rectangle in this region has full width D in defocus (the depth of focus), and q is the defocus at the centre of its focus interval. For q = 0 the tallest such rectangle has height L − k D²/4 in u and area D (L − k D²/4). The width at which the derivative of this area with respect to D vanishes is m > 0, so that L = 3 k m²/4.
-/

open Real

namespace LargestRectangleInAParabolicExposure

/-- For a focus interval of width D centred at q > 0, the squares of the defocus at its two ends differ by 2 q D. -/
theorem sq_defocus_difference_between_interval_ends (D q : ℝ) (hD : 0 < D) (hq : 0 < q) :
    (q + D / 2) ^ 2 - (q - D / 2) ^ 2 = 2 * q * D := by
  ring

/-- The derivative of the area D (L − k D²/4) of the tallest centred rectangle with respect to its width D is L − 3 k D²/4. -/
theorem deriv_centred_rectangle_area (D L k : ℝ) (hD : 0 < D) (hL : 0 < L) (hk : 0 < k) :
    deriv (fun D ↦ D * (L - k * D ^ 2 / 4)) D = L - 3 * k * D ^ 2 / 4 := by
  have hder : HasDerivAt (fun D ↦ D * (L - k * D ^ 2 / 4)) _ D :=
    (hasDerivAt_id' _).fun_mul (((((hasDerivAt_id' _).fun_pow 2).const_mul k).div_const 4).const_sub L)
  rw [hder.deriv]
  ring

/-- With L written as 3 k m²/4, the area k m³/2 at the stationary width m minus the area at width D equals (k/4) (D − m)² (D + 2 m). -/
theorem area_difference_from_stationary_width_factorises (D k m : ℝ) (hD : 0 < D) (hk : 0 < k) (hm : 0 < m) :
    k * m ^ 3 / 2 - D * (3 * k * m ^ 2 / 4 - k * D ^ 2 / 4) = k / 4 * (D - m) ^ 2 * (D + 2 * m) := by
  ring

end LargestRectangleInAParabolicExposure
